import Mathlib

/-!
# Ripple growth on a plated metal surface with capillarity

A metal surface with a small sinusoidal ripple of wavenumber k grows by irreversible first-order deposition. The metal ion reaches it by quasi-steady diffusion with diffusivity D, without convection or migration. Surface diffusion is neglected. The height z is measured from the mean surface into the electrolyte, and the concentration is held fixed at z = dd. The ripple's perturbation of the concentration, divided by its value at z = 0, is sinh(k(dd − z))/sinh(k·dd), and q = k/tanh(k·dd).

Capillarity changes the rate constant from k_f to k_f·exp(−aK), where K is the sum of the principal curvatures, positive on crests. With ℓ = D/k_f, set u = ℓk and ep = a/ℓ. For k·dd ≫ 1 the ripple's growth rate, in units of v·k_f/D with v the mean growth velocity, is u(1 − ep·u²)/(1 + u). It is stationary in u when ep = 1/(u²(2u + 3)).
-/

open Real

namespace RippleGrowthOnAPlatedMetal

/-- The normalised profile of the concentration perturbation, sinh(k(dd − z))/sinh(k·dd), has the derivative −q with respect to z at z = 0. -/
theorem deriv_concentration_perturbation_at_surface (k dd q : ℝ) (hk : 0 < k) (hdd : 0 < dd) (eq : q = k / tanh (k * dd)) :
    deriv (fun z ↦ sinh (k * (dd - z)) / sinh (k * dd)) 0 = -q := by
  subst eq
  have hder : HasDerivAt (fun z ↦ sinh (k * (dd - z)) / sinh (k * dd)) _ 0 :=
    (((hasDerivAt_id' _).const_sub dd).const_mul k).sinh.div_const (sinh (k * dd))
  rw [hder.deriv]
  simp only [Real.sinh_eq, Real.cosh_eq, Real.tanh_eq_sinh_div_cosh]
  field_simp
  ring

/-- The derivative of the scaled growth rate with respect to u, multiplied by (1 + u)², equals 1 − 3·ep·u² − 2·ep·u³. -/
theorem deriv_scaled_growth_rate_mul_sq (u ep : ℝ) (hu : 0 < u) (hep : 0 < ep) :
    deriv (fun u ↦ u * (1 - ep * u ^ 2) / (1 + u)) u * (1 + u) ^ 2 = 1 - 3 * ep * u ^ 2 - 2 * ep * u ^ 3 := by
  have hder : HasDerivAt (fun u ↦ u * (1 - ep * u ^ 2) / (1 + u)) _ u :=
    ((hasDerivAt_id' _).fun_mul ((((hasDerivAt_id' _).fun_pow 2).const_mul ep).const_sub 1)).fun_div ((hasDerivAt_id' _).const_add 1) (by positivity)
  rw [hder.deriv]
  field_simp
  ring

/-- When ep = 1/(u²(2u + 3)), the scaled growth rate at u equals 2u/(2u + 3). -/
theorem scaled_growth_rate_at_stationary_point (u : ℝ) (hu : 0 < u) :
    u * (1 - 1 / (u ^ 2 * (2 * u + 3)) * u ^ 2) / (1 + u) = 2 * u / (2 * u + 3) := by
  field_simp
  ring

end RippleGrowthOnAPlatedMetal
